import Mathlib

/-!
# Logical efforts of an asymmetric NAND2 gate

A NAND2 gate has inputs a and b whose series pull-down transistors may differ in width. Resistance is taken as inversely proportional to transistor width and gate capacitance as proportional to it, with the same capacitance per width for all transistors. The reference inverter has pull-down width 1 and pull-up width mu, which give equal resistances R. In the NAND2 gate, the pull-down resistances are (1 − s)R for input a and sR for input b, with 0 < s < 1, so the widths are 1/(1 − s) and 1/s. Each parallel pull-up has width mu. The logical efforts gA of input a and gB of input b are the input capacitances divided by that of the inverter with equal drive resistance.
-/

open Real

namespace LogicalEffortsOfAnAsymmetricNand

/-- The logical effort of input a minus the inverter's effort of 1 equals s/((1 − s)(1 + mu)). -/
theorem effort_a_sub_inverter_effort (s mu gA : ℝ) (hs : 0 < s) (hmu : 0 < mu) (hne : 1 - s ≠ 0)
    (hne1 : (1 - s) * (1 + mu) ≠ 0) (egA : gA = (1 / (1 - s) + mu) / (1 + mu)) :
    gA - 1 = s / ((1 - s) * (1 + mu)) := by
  subst egA
  field_simp
  ring

/-- The logical effort of input b minus the inverter's effort of 1 equals (1 − s)/(s(1 + mu)). -/
theorem effort_b_sub_inverter_effort (s mu gB : ℝ) (hs : 0 < s) (hmu : 0 < mu) (egB : gB = (1 / s + mu) / (1 + mu)) :
    gB - 1 = (1 - s) / (s * (1 + mu)) := by
  subst egB
  field_simp
  ring

/-- The differences between the logical efforts of the two inputs and the inverter's effort of 1 have the product 1/(1 + mu)², which doesn't depend on s. -/
theorem excess_efforts_product_independent_of_s (s mu gA gB : ℝ) (hs : 0 < s) (hmu : 0 < mu) (hne : 1 - s ≠ 0)
    (egA : gA = (1 / (1 - s) + mu) / (1 + mu)) (egB : gB = (1 / s + mu) / (1 + mu)) :
    (gA - 1) * (gB - 1) = 1 / (1 + mu) ^ 2 := by
  subst egB egA
  field_simp
  ring

/-- At s = 1/2, where the two pull-down resistances are equal, the logical efforts of the two inputs add up to 2 + 2/(1 + mu). -/
theorem sum_of_efforts_at_equal_pull_down_resistances (mu : ℝ) (hmu : 0 < mu) :
    (1 / (1 - 1 / 2) + mu) / (1 + mu) + (1 / (1 / 2) + mu) / (1 + mu) = 2 + 2 / (1 + mu) := by
  field_simp
  ring

end LogicalEffortsOfAnAsymmetricNand
